import Mathlib

/-!
# Viscous gas flow through a long capillary: force balance and inertia ratios

An ideal gas at uniform temperature T flows steadily and laminarly along x through a slender round capillary, with no slip at the wall and inertia neglected. Here a is the capillary radius, r the distance from the axis, eta the constant viscosity, y the local pressure p, and g = −dp/dx. With density ρ, molecular mass m and mean velocity U, the quantities w = ρ/p = m/(k_B T) and q = pU are constant along the capillary, so ρ = w·y and U = q/y. All variables are positive.

The parabolic velocity profile carries, per unit area, the momentum flux (4/3)ρU² and the kinetic-energy flux ρU³; these expressions are taken as given. A flux's growth rate along x is g times minus its pressure derivative. The free-energy loss per unit volume and time is Ug. Derivatives are taken with respect to r or y.
-/

open Real

namespace ViscousGasFlowThroughALong

/-- For the velocity profile u(r) = g(a² − r²)/(4·eta), the pressure force πr²g and the shear force 2πr·eta·du/dr on a coaxial gas cylinder of radius r, both per unit length, add to zero. -/
theorem parabolic_profile_satisfies_force_balance (a r eta g : ℝ) (ha : 0 < a) (hr : 0 < r) (heta : 0 < eta) (hg : 0 < g) :
    π * r ^ 2 * g + 2 * π * r * eta * deriv (fun r ↦ g * (a ^ 2 - r ^ 2) / (4 * eta)) r = 0 := by
  have hder : HasDerivAt (fun r ↦ g * (a ^ 2 - r ^ 2) / (4 * eta)) _ r :=
    ((((hasDerivAt_id' _).fun_pow 2).const_sub (a ^ 2)).const_mul g).div_const (4 * eta)
  rw [hder.deriv]
  field_simp
  ring

/-- At fixed w and q, minus the pressure derivative of the momentum flux (4/3)ρU² equals (4/3)wU² = (4/3)ρU²/p. This is the growth rate of that flux along the capillary relative to the driving gradient g. -/
theorem neg_pressure_derivative_of_momentum_flux (y w q : ℝ) (hy : 0 < y) (hw : 0 < w) (hq : 0 < q) :
    -deriv (fun y ↦ 4 / 3 * w * y * (q / y) ^ 2) y = 4 / 3 * w * (q / y) ^ 2 := by
  have hder : HasDerivAt (fun y ↦ 4 / 3 * w * y * (q / y) ^ 2) _ y :=
    ((hasDerivAt_id' _).const_mul (4 / 3 * w)).fun_mul (((hasDerivAt_const _ q).fun_div (hasDerivAt_id' _) (by positivity)).fun_pow 2)
  rw [hder.deriv]
  grind

/-- At fixed w and q, minus the pressure derivative of the kinetic-energy flux ρU³, divided by U, equals 2wU² = 2ρU²/p. This is the growth rate of that flux along the capillary relative to the free-energy loss Ug. -/
theorem neg_pressure_derivative_of_kinetic_energy_flux_over_mean_velocity (y w q : ℝ) (hy : 0 < y) (hw : 0 < w) (hq : 0 < q) :
    (-deriv (fun y ↦ w * y * (q / y) ^ 3) y) / (q / y) = 2 * w * (q / y) ^ 2 := by
  have hder : HasDerivAt (fun y ↦ w * y * (q / y) ^ 3) _ y :=
    ((hasDerivAt_id' _).const_mul w).fun_mul (((hasDerivAt_const _ q).fun_div (hasDerivAt_id' _) (by positivity)).fun_pow 3)
  rw [hder.deriv]
  grind

end ViscousGasFlowThroughALong
